import Mathlib

/-!
# Energy and Lateral Force in the Prandtl–Tomlinson Model

In the Prandtl–Tomlinson model, a tip at coordinate x sits in a cosine surface potential and is coupled by a spring to a support at position X. Both positions are taken as positive. The surface potential has period a and peak-to-valley height E0, and the spring has stiffness k. The total potential energy is Vp = −(E0/2) cos(2πx/a) + (k/2)(x − X)², and the lateral force is k(X − x). The dimensionless control parameter is eta = 2π²E0/(k a²). In the theorem on the reduced energy of the resting tip, y stands for this parameter and t for the tip phase 2πx/a; reduced energies are in units of k a²/(4π²), and reduced forces in units of k a/(2π).
-/

open Real

namespace EnergyAndLateralForceInThe

/-- The derivative of the total potential energy with respect to the tip coordinate x is (πE0/a) sin(2πx/a) minus the lateral spring force k(X − x). -/
theorem deriv_potential_energy_wrt_tip_coordinate (x X a k E0 : ℝ) (hx : 0 < x) (hX : 0 < X) (ha : 0 < a) (hk : 0 < k) (hE0 : 0 < E0) :
    deriv (fun x ↦ (-(E0 / 2)) * cos (2 * π * x / a) + k / 2 * (x - X) ^ 2) x = π * E0 / a * sin (2 * π * x / a) - k * (X - x) := by
  have hder : HasDerivAt (fun x ↦ (-(E0 / 2)) * cos (2 * π * x / a) + k / 2 * (x - X) ^ 2) _ x :=
    ((((hasDerivAt_id' _).const_mul (2 * π)).div_const a).cos.const_mul (-(E0 / 2))).fun_add ((((hasDerivAt_id' _).sub_const X).fun_pow 2).const_mul (k / 2))
  rw [hder.deriv]
  ring

/-- The total potential energy equals k a²/(4π²) times a reduced energy that depends only on eta and the phases 2πx/a and 2πX/a of tip and support. -/
theorem potential_energy_eq_unit_mul_reduced_energy (x X a k E0 Vp eta : ℝ) (hx : 0 < x) (hX : 0 < X) (ha : 0 < a) (hk : 0 < k)
    (hE0 : 0 < E0) (eVp : Vp = (-(E0 / 2)) * cos (2 * π * x / a) + k / 2 * (x - X) ^ 2)
    (eeta : eta = 2 * π ^ 2 * E0 / (k * a ^ 2)) :
    Vp = k * a ^ 2 / (4 * π ^ 2) * ((-eta) * cos (2 * π * x / a) + (2 * π * x / a - 2 * π * X / a) ^ 2 / 2) := by
  subst eeta eVp
  field_simp
  ring

/-- For the maximum equilibrium force F = πE0/a and the initial slope s = k eta/(1 + eta) of the lateral force against the support position, the expression 2πF/(a s) − 1 equals eta. -/
theorem eta_from_max_force_and_initial_slope (a k E0 eta : ℝ) (ha : 0 < a) (hk : 0 < k) (hE0 : 0 < E0)
    (eeta : eta = 2 * π ^ 2 * E0 / (k * a ^ 2)) :
    2 * π * (π * E0 / a) / (a * (k * eta / (1 + eta))) - 1 = eta := by
  subst eeta
  field_simp
  ring

/-- The derivative of the resting tip's reduced energy −y cos t + y² sin² t/2 with respect to the tip phase t is the reduced lateral force y sin t times the factor 1 + y cos t. -/
theorem deriv_resting_tip_energy_wrt_phase (y t : ℝ) (hy : 0 < y) :
    deriv (fun t ↦ (-y) * cos t + y ^ 2 * (sin t) ^ 2 / 2) t = y * sin t * (1 + y * cos t) := by
  have hder : HasDerivAt (fun t ↦ (-y) * cos t + y ^ 2 * (sin t) ^ 2 / 2) _ t :=
    ((hasDerivAt_id' _).cos.const_mul (-y)).fun_add ((((hasDerivAt_id' _).sin.fun_pow 2).const_mul (y ^ 2)).div_const 2)
  rw [hder.deriv]
  ring

end EnergyAndLateralForceInThe
